import Mathlib

/-!
# Delivery range of a double-dilution gas line

A source flow carrying a precursor is mixed with a dilution flow of pure carrier gas. An injection controller sends part of the mixture to the reactor, and the rest is vented. The line is in steady state, the gases are fully mixed, and the precursor neither reacts nor adsorbs. All flows are molar. Each of the three controllers has turndown r: at full scale X it can be set from X/r to X. The mixture flow is at least the injected flow.

In the derivatives of the dilution factor s/(s + d), s is the source flow and d the dilution flow. In the delivery ratio for equal full scales, s is instead the common full scale of the source and dilution controllers, q is the injection full scale, and w is the precursor mole fraction in the source flow. For unequal full scales, rho is the dilution full scale divided by the source full scale.
-/

open Real

namespace DeliveryRangeOfADoubleDilution

/-- The derivative of the dilution factor s/(s + d) with respect to the source flow s is d/(s + d)². -/
theorem deriv_dilution_factor_source_flow (s d : ℝ) (hs : 0 < s) (hd : 0 < d) :
    deriv (fun s ↦ s / (s + d)) s = d / (s + d) ^ 2 := by
  have hder : HasDerivAt (fun s ↦ s / (s + d)) _ s :=
    (hasDerivAt_id' _).fun_div ((hasDerivAt_id' _).add_const d) (by positivity)
  rw [hder.deriv]
  ring

/-- The derivative of the dilution factor s/(s + d) with respect to the dilution flow d is −s/(s + d)². -/
theorem deriv_dilution_factor_dilution_flow (s d : ℝ) (hs : 0 < s) (hd : 0 < d) :
    deriv (fun d ↦ s / (s + d)) d = (-s) / (s + d) ^ 2 := by
  have hder : HasDerivAt (fun d ↦ s / (s + d)) _ d :=
    (hasDerivAt_const _ s).fun_div ((hasDerivAt_id' _).const_add s) (by positivity)
  rw [hder.deriv]
  ring

/-- The precursor delivery at full injection, full source and least dilution flow, divided by the delivery at least injection, least source and full dilution flow, is r². -/
theorem delivery_ratio_equal_full_scales (s r w q : ℝ) (hs : 0 < s) (hr : 0 < r) (hw : 0 < w) (hq : 0 < q) :
    w * q * s / (s + s / r) / (w * (q / r) * (s / r) / (s / r + s)) = r ^ 2 := by
  field_simp
  ring

/-- The ratio of highest to lowest delivery for unequal full scales, written as r(1 + rho·r)/(1 + rho/r), equals r²(1 + rho·r)/(r + rho). -/
theorem delivery_ratio_unequal_full_scales_eq (r rho : ℝ) (hr : 0 < r) (hrho : 0 < rho) :
    r * (1 + rho * r) / (1 + rho / r) = r ^ 2 * (1 + rho * r) / (r + rho) := by
  field_simp

/-- The derivative of the delivery ratio r²(1 + rho·r)/(r + rho) with respect to the full-scale ratio rho, at fixed turndown r, is r²(r² − 1)/(r + rho)². -/
theorem deriv_delivery_ratio_full_scale_ratio (r rho : ℝ) (hr : 0 < r) (hrho : 0 < rho) :
    deriv (fun rho ↦ r ^ 2 * (1 + rho * r) / (r + rho)) rho = r ^ 2 * (r ^ 2 - 1) / (r + rho) ^ 2 := by
  have hder : HasDerivAt (fun rho ↦ r ^ 2 * (1 + rho * r) / (r + rho)) _ rho :=
    ((((hasDerivAt_id' _).mul_const r).const_add 1).const_mul (r ^ 2)).fun_div ((hasDerivAt_id' _).const_add r) (by positivity)
  rw [hder.deriv]
  ring

end DeliveryRangeOfADoubleDilution
